import Mathlib

/-!
# Threshold-voltage shift from charged traps with fixed and Poisson trap counts

The threshold-voltage shift of a device, counted in magnitude from a state with all traps empty, is the sum of the steps added by its occupied traps. Each trap is occupied with the same probability, and step heights are exponentially distributed with mean b. Occupations and step heights are all mutually independent. Mean and variance are taken over an ensemble of devices after the same stress.

In one ensemble every device has exactly n traps, and the occupation probability is 1. In the other, the number of traps per device is Poisson distributed with mean m, independently of occupations and step heights, and the occupation probability is p. There, s is the Laplace variable conjugate to the shift, and g is the Laplace transform, at s, of the distribution of one trap's contribution, which is zero if the trap is empty.
-/

open Real

namespace ThresholdVoltageShiftFromChargedTraps

/-- For a fixed number of traps per device, all of them occupied, the variance of the threshold-voltage shift divided by its mean equals the mean step height b. -/
theorem variance_div_mean_eq_mean_step_at_full_occupation (b n : ℝ) (hb : 0 < b) (hn : 0 < n) :
    n * 1 * (2 - 1) * b ^ 2 / (n * 1 * b) = b := by
  field_simp
  ring

/-- For a Poisson-distributed number of traps, the exponent m(g − 1) in the Laplace transform of the shift distribution equals −m p b s/(1 + b s). -/
theorem poisson_laplace_exponent_eq (b s m p g : ℝ) (hb : 0 < b) (hs : 0 < s) (hm : 0 < m) (hp : 0 < p)
    (eg : g = 1 - p + p / (1 + b * s)) :
    m * (g - 1) = (-m) * p * b * s / (1 + b * s) := by
  subst eg
  field_simp
  ring

end ThresholdVoltageShiftFromChargedTraps
